import Mathlib

/-!
# Induced surface charge and weighting-potential gradient for a circular pad

A silicon half-space of uniform permittivity eps is bounded by a flat conducting surface. A disc of radius R in this surface is the pad; the rest of the surface surrounds it without a gap. A carrier of charge q, here positive, rests on the pad's axis at depth z. For the carrier's field the whole surface is at zero potential, and the potential is taken as that of the carrier and an image charge −q at height z above the surface. In it, r is the distance from the axis and w the depth of the field point.

The weighting potential is the dimensionless solution of Laplace's equation that equals 1 on the pad, 0 on the rest of the surface and 0 at infinity. Its form on the axis at depth z, 1 − z/√(z² + R²), is taken as given.
-/

open Real

namespace InducedSurfaceChargeAndWeightingPotential

/-- For the potential of the carrier and its image, −eps times the derivative with respect to depth, taken at the surface, is −qz/(2π(r² + z²)^(3/2)). This is the surface charge density induced at distance r from the axis. -/
theorem surface_charge_density_from_image_potential (r z q eps : ℝ) (hr : 0 < r) (hz : 0 < z) (hq : 0 < q) (heps : 0 < eps)
    (hne : √(r ^ 2 + (0 - z) ^ 2) ≠ 0) (hne1 : √(r ^ 2 + (0 + z) ^ 2) ≠ 0) :
    (-eps) * deriv (fun w ↦ q / (4 * π * eps) * (1 / √(r ^ 2 + (w - z) ^ 2) - 1 / √(r ^ 2 + (w + z) ^ 2))) 0 = (-q) * z / (2 * π * (√(r ^ 2 + z ^ 2)) ^ 3) := by
  have hder : HasDerivAt (fun w ↦ q / (4 * π * eps) * (1 / √(r ^ 2 + (w - z) ^ 2) - 1 / √(r ^ 2 + (w + z) ^ 2))) _ 0 :=
    (((hasDerivAt_const _ 1).fun_div (((((hasDerivAt_id' _).sub_const z).fun_pow 2).const_add (r ^ 2)).sqrt (by positivity)) (by positivity)).fun_sub ((hasDerivAt_const _ 1).fun_div (((((hasDerivAt_id' _).add_const z).fun_pow 2).const_add (r ^ 2)).sqrt (by positivity)) (by positivity))).const_mul (q / (4 * π * eps))
  rw [hder.deriv]
  field_simp
  ring

/-- On the pad's axis, the weighting potential decreases with depth z at the rate R²/(z² + R²)^(3/2). -/
theorem neg_deriv_weighting_potential_on_axis (z R : ℝ) (hz : 0 < z) (hR : 0 < R) :
    -deriv (fun z ↦ 1 - z / √(z ^ 2 + R ^ 2)) z = R ^ 2 / (√(z ^ 2 + R ^ 2)) ^ 3 := by
  have hder : HasDerivAt (fun z ↦ 1 - z / √(z ^ 2 + R ^ 2)) _ z :=
    ((hasDerivAt_id' _).fun_div ((((hasDerivAt_id' _).fun_pow 2).add_const (R ^ 2)).sqrt (by positivity)) (by positivity)).const_sub 1
  rw [hder.deriv]
  field_simp
  rw [Real.sq_sqrt (by positivity)]
  ring

end InducedSurfaceChargeAndWeightingPotential
